import Mathlib

/-!
# Suppressor coverage and growth speed in nickel via filling

Nickel grows in a through-silicon via from a bath containing a suppressor, which covers the fraction q of the surface. The suppressor adsorbs at the rate A(1 − q), where A = ka·C is the adsorption constant ka times the fixed suppressor concentration C at the surface. Metal grows only on the uncovered fraction, at the speed v = U(1 − q), where U is the growth speed of an uncovered surface, constant at fixed overpotential. Growth removes suppressor at the rate k·v·q, where k is the removal constant. A, k and U are positive.

With time t, these premises give the coverage rate dq/dt = A(1 − q) − kU(1 − q)q, and dv/dt = −U·dq/dt. The ratio A/k is a speed. The fully covered state q = 1 is the passive state, with v = 0.
-/

open Real

namespace SuppressorCoverageAndGrowthSpeedIn

/-- The coverage rate multiplied by −U, which is the rate of change of the growth speed, equals k·v·(U − A/k − v) with v = U(1 − q). -/
theorem speed_rate_from_coverage_rate (A k U q : ℝ) (hA : 0 < A) (hk : 0 < k) (hU : 0 < U) :
    (-U) * (A * (1 - q) - k * U * (1 - q) * q) = k * U * (1 - q) * (U - A / k - U * (1 - q)) := by
  field_simp
  ring

/-- At full coverage q = 1, the derivative of the coverage rate with respect to q equals kU − A. -/
theorem coverage_rate_slope_at_full_coverage (A k U : ℝ) (hA : 0 < A) (hk : 0 < k) (hU : 0 < U) :
    deriv (fun q ↦ A * (1 - q) - k * U * (1 - q) * q) 1 = k * U - A := by
  have hder : HasDerivAt (fun q ↦ A * (1 - q) - k * U * (1 - q) * q) _ 1 :=
    (((hasDerivAt_id' _).const_sub 1).const_mul A).fun_sub ((((hasDerivAt_id' _).const_sub 1).const_mul (k * U)).fun_mul (hasDerivAt_id' _))
  rw [hder.deriv]
  ring

end SuppressorCoverageAndGrowthSpeedIn
